import Mathlib

/-!
# Concentric and Stacked Lamellae of a Diblock Copolymer in a Cylindrical Pore

A symmetric diblock copolymer fills a cylindrical pore much wider than its lamellar period, as stacked discs or concentric rings, both at their natural period. Discs expose equal areas of blocks A and B to the wall; rings expose one block alone. The wall tensions are gA and gB, and b is the pore radius in the wall energies.

Bending costs the energy density (K/2)(∇·n)², with n the layer normal. The rings surround a core of radius a, and q is the core's excess energy per length over flat lamellae, divided by πK. Balancing wall, bending and core energies gives the threshold w_c = K(ln(x/a) + q)/x for the difference in wall tensions above which rings win, where x is the pore radius. In the reduced threshold w_c·a/K = (ln x + q)/x, x is instead the pore radius divided by the core radius.
-/

open Real

namespace ConcentricAndStackedLamellaeOfA

/-- The wall energy per length of stacked discs minus that of concentric rings with block A at the wall is π times the pore radius times the tension difference gB − gA. -/
theorem disc_wall_energy_sub_ring_wall_energy (b gA gB : ℝ) (hb : 0 < b) (hgA : 0 < gA) (hgB : 0 < gB) :
    π * b * (gA + gB) - 2 * π * b * gA = π * b * (gB - gA) := by
  ring

/-- The local exponent d ln w_c / d ln x of the threshold in the pore radius x is −1 + 1/(ln(x/a) + q), wherever ln(x/a) + q is not zero. -/
theorem local_exponent_of_threshold_in_pore_radius (x a q : ℝ) (hx : 0 < x) (ha : 0 < a) (hq : 0 < q) (hne : log (x / a) + q ≠ 0) :
    deriv (fun x ↦ (log (x / a) + q) / x) x * x ^ 2 / (log (x / a) + q) = (-1) + 1 / (log (x / a) + q) := by
  have hder : HasDerivAt (fun x ↦ (log (x / a) + q) / x) _ x :=
    ((((hasDerivAt_id' _).div_const a).log (by positivity)).add_const q).fun_div (hasDerivAt_id' _) (by positivity)
  rw [hder.deriv]
  field_simp
  ring

/-- Where the pore radius equals the core radius (x = 1), the derivative of the reduced threshold (ln x + q)/x with respect to the radius ratio x is 1 − q. -/
theorem reduced_threshold_slope_at_core_radius (q : ℝ) (hq : 0 < q) :
    deriv (fun x ↦ (log x + q) / x) 1 = 1 - q := by
  have hder : HasDerivAt (fun x ↦ (log x + q) / x) _ 1 :=
    (((hasDerivAt_id' _).log (by positivity)).add_const q).fun_div (hasDerivAt_id' _) (by positivity)
  rw [hder.deriv]
  norm_num

end ConcentricAndStackedLamellaeOfA
